import Mathlib

/-!
# Growth rate of alumina on fluorinated ZnO after a clearing delay

Trimethylaluminium (TMA) first clears a fluoride layer from ZnO, which takes a threshold exposure (pressure integrated over time), and then converts the oxide into alumina. Entry into the alumina, quasi-steady diffusion and a first-order interface reaction act in series.

b1 is the parabolic coefficient: alumina volume per formula unit times TMA diffusivity times Henry solubility. l1 is a length collecting entry and interface reaction: twice the thickness at which diffusion resists as much as both together. For uniform fluoride, u is the exposure beyond the threshold and xs is the alumina thickness.

For uneven fluoride, independent patches follow the parabolic law (l1 = 0), with thresholds spread uniformly over an exposure interval of width w1. There u is the exposure beyond the highest threshold, and u + w1 the exposure beyond the lowest. Derivatives are with respect to u, hence to exposure.
-/

open Real

namespace GrowthRateOfAluminaOnFluorinated

/-- Above the threshold (u > 0), with b1 and l1 positive, the alumina thickness xs = √(l1²/4 + b1·u) − l1/2 grows with exposure at the rate b1/(2·xs + l1). -/
theorem alumina_growth_per_exposure_above_threshold (u l1 b1 xs : ℝ) (hu : 0 < u) (hl1 : 0 < l1) (hb1 : 0 < b1) (hne : 2 * xs + l1 ≠ 0)
    (exs : xs = √(l1 ^ 2 / 4 + b1 * u) - l1 / 2) :
    deriv (fun u ↦ √(l1 ^ 2 / 4 + b1 * u) - l1 / 2) u = b1 / (2 * xs + l1) := by
  subst exs
  have hder : HasDerivAt (fun u ↦ √(l1 ^ 2 / 4 + b1 * u) - l1 / 2) _ u :=
    ((((hasDerivAt_id' _).const_mul b1).const_add (l1 ^ 2 / 4)).sqrt (by positivity)).sub_const (l1 / 2)
  rw [hder.deriv]
  ring

/-- Once all patches have cleared (u > 0), with b1 and w1 positive, the mean alumina thickness 2√b1·((u + w1)^(3/2) − u^(3/2))/(3·w1) has the slope √b1/(√(u + w1) + √u) with respect to exposure. -/
theorem mean_thickness_slope_after_all_patches_clear (u b1 w1 : ℝ) (hu : 0 < u) (hb1 : 0 < b1) (hw1 : 0 < w1) :
    deriv (fun u ↦ 2 * √b1 * ((√(u + w1)) ^ 3 - (√u) ^ 3) / (3 * w1)) u = √b1 / (√(u + w1) + √u) := by
  have hder : HasDerivAt (fun u ↦ 2 * √b1 * ((√(u + w1)) ^ 3 - (√u) ^ 3) / (3 * w1)) _ u :=
    ((((((hasDerivAt_id' _).add_const w1).sqrt (by positivity)).fun_pow 3).fun_sub (((hasDerivAt_id' _).sqrt (by positivity)).fun_pow 3)).const_mul (2 * √b1)).div_const (3 * w1)
  rw [hder.deriv]
  grind

end GrowthRateOfAluminaOnFluorinated
